import Mathlib

/-!
# Best zero-crossing temperature of a heated mirror with a curved expansion coefficient

A mirror consists of freely expanding columns of length L, each at one temperature T, with expansion coefficient α = s(T−Tz) + q(T−Tz)², s > 0. The zero crossing Tz is chosen to minimise the rms height at a fixed temperature pattern. With Tm the mean temperature, w = T−Tm, dd = Tz−Tm, ep = 2q/(3s) and pp = −2·dd + 3·ep·dd². Up to a constant, a column's height in units of sL/2 is (w−dd)² + ep·(w−dd)³; V is its variance over the surface. The surface averages of w², w⁴, w⁶ are n2, n4, n6.

The last two theorems use the model profile w = a[x + y(3x²−1)/2], with x uniform on [−1,1], small asymmetry y and small curvature kk = qa/s. In units with a = 1, ep = 2·kk/3 and, to leading order, n2 = 1/3 and the least V for q = 0 is 4/45.
-/

open Real

namespace BestZeroCrossingTemperatureOfA

/-- Expanded in the temperature deviation w, the column height has cubic coefficient ep, quadratic coefficient 1 − 3·ep·dd, linear coefficient pp and constant term dd² − ep·dd³. -/
theorem height_in_powers_of_temperature_deviation (dd ep w pp : ℝ) (epp : pp = (-2) * dd + 3 * ep * dd ^ 2) :
    (w - dd) ^ 2 + ep * (w - dd) ^ 3 = ep * w ^ 3 + (1 - 3 * ep * dd) * w ^ 2 + pp * w + dd ^ 2 - ep * dd ^ 3 := by
  subst epp
  ring

/-- The expression for the height variance V of a symmetric temperature distribution can be rewritten as a quadratic in pp, with the offset dd entering only through pp. The coefficient of pp is ep·(5·n4 − 3·n2²). -/
theorem symmetric_variance_quadratic_in_linear_coefficient (dd ep n2 n4 n6 pp : ℝ) (hn2 : 0 < n2) (hn4 : 0 < n4) (hn6 : 0 < n6)
    (epp : pp = (-2) * dd + 3 * ep * dd ^ 2) :
    (1 - 3 * ep * dd) ^ 2 * (n4 - n2 ^ 2) + n2 * pp ^ 2 + 2 * ep * n4 * pp + ep ^ 2 * n6 = n4 - n2 ^ 2 + ep * (5 * n4 - 3 * n2 ^ 2) * pp + n2 * pp ^ 2 + ep ^ 2 * n6 := by
  subst epp
  ring

/-- The offset ep·n4/(2·n2), which comes from the cubic part of the height, and the offset 3·ep·(n4 − n2²)/(4·n2), which comes from its quadratic part, add up to ep·(5·n4 − 3·n2²)/(4·n2), the first-order expression for the best Tz − Tm of a symmetric distribution. -/
theorem symmetric_first_order_offset_as_sum_of_two_parts (ep n2 n4 : ℝ) (hn2 : 0 < n2) (hn4 : 0 < n4) :
    ep * n4 / (2 * n2) + 3 * ep * (n4 - n2 ^ 2) / (4 * n2) = ep * (5 * n4 - 3 * n2 ^ 2) / (4 * n2) := by
  ring

/-- For the model profile, the second-order expression for the change of the least variance due to curvature, 2·ep·(4y/105) + ep²·(−4/21) with ep = 2·kk/3, is divided by twice the variance 4/45. The resulting estimate of the relative change of the least rms height equals 2·kk·y/7 − 10·kk²/21. -/
theorem model_relative_change_of_least_rms_height (y kk : ℝ) :
    (2 * (2 * kk / 3) * (4 * y / 105) + (2 * kk / 3) ^ 2 * ((-4) / 21)) / (2 * 4 / 45) = 2 * kk * y / 7 - 10 * kk ^ 2 / 21 := by
  ring

/-- For the model profile, the second-order excess variance 4·n2·(kk/3)² from omitting the curvature shift kk/3 of Tz, with n2 = 1/3, is divided by twice the variance 4/45. The resulting estimate of the relative excess of the rms height equals 5·kk²/6. -/
theorem model_relative_rms_cost_of_ignoring_curvature (kk : ℝ) :
    4 * (1 / 3) * (kk / 3) ^ 2 / (2 * 4 / 45) = 5 * kk ^ 2 / 6 := by
  ring

end BestZeroCrossingTemperatureOfA
